import Mathlib

/-!
# Critical radius of an excited patch on a catalyst surface

A circular patch of excited adsorbate coverage lies on a catalyst surface whose surroundings are at rest. The coverage diffuses equally in all directions with diffusion coefficient DD, and a plane front between the excited and the resting state advances into the resting region at speed cc. Both are positive. The front is taken to be thin compared with the patch radius z, the medium ahead of it to be fully recovered, and the back of the excited region to have no influence on it. The outward speed of the patch edge is then cc − DD / z, which is the starting point here. The radius DD / cc is called the critical radius.
-/

open Real

namespace CriticalRadiusOfAnExcitedPatch

/-- At the critical radius DD / cc, the outward speed of the edge of the circular patch is zero. -/
theorem front_speed_zero_at_critical_radius (DD cc : ℝ) (hDD : 0 < DD) (hcc : 0 < cc) :
    cc - DD / (DD / cc) = 0 := by
  field_simp
  ring

/-- The derivative of the outward edge speed with respect to the patch radius, taken at the critical radius DD / cc, equals cc² / DD. -/
theorem deriv_front_speed_at_critical_radius (DD cc : ℝ) (hDD : 0 < DD) (hcc : 0 < cc) :
    deriv (fun z ↦ cc - DD / z) (DD / cc) = cc ^ 2 / DD := by
  have hder : HasDerivAt (fun z ↦ cc - DD / z) _ (DD / cc) :=
    ((hasDerivAt_const _ DD).fun_div (hasDerivAt_id' _) (by positivity)).const_sub cc
  rw [hder.deriv]
  field_simp
  ring

end CriticalRadiusOfAnExcitedPatch
